import Mathlib

/-!
# Orbital shares and the dependence of the linear-response Hubbard U on its input

A Hubbard parameter U_out is computed by linear response on a DFT+U solution with input parameter u. A potential change dw changes an orbital's occupation by −k·dw, with k > 0; occupation-matrix eigenvectors stay fixed. Hartree and exchange-correlation potentials shift all orbitals by U_scf·dN, where N is the shell occupation. U_scf and each k are independent of u. For ku < 1, the Hubbard potential turns k into g = k/(1−ku). With G = Σg, an orbital's share of dN is g/G, and U_out = U_scf + 1/G − 1/Σk.

Five d orbitals respond on a cubic site: two e_g orbitals with k = p and three t₂g orbitals with k = q. Thus Σk is ks = 2p+3q, and the bare shares are bp = p/ks and bq = q/ks. Their sums of squares and cubes are T2 = 2bp²+3bq² and T3 = 2bp³+3bq³.
-/

open Real

namespace OrbitalSharesAndTheDependenceOf

/-- If all five orbitals have the same k = p, then 1/G − 1/(5p), which is U_out − U_scf, equals −u/5. -/
theorem equal_responses_give_straight_line (p u : ℝ) (hp : 0 < p) (hu : 0 < u) (hne : 5 * p / (1 - p * u) ≠ 0)
    (hne1 : 1 - p * u ≠ 0) :
    1 / (5 * p / (1 - p * u)) - 1 / (5 * p) = (-u) / 5 := by
  field_simp
  ring

/-- The share g/G of one e_g orbital has the derivative ks·bp·(bp − T2) with respect to u at u = 0. -/
theorem eg_share_derivative_at_zero_input (p q ks bp bq T2 : ℝ) (hp : 0 < p) (hq : 0 < q)
    (hne : 2 * p / (1 - p * 0) + 3 * q / (1 - q * 0) ≠ 0) (hne1 : 1 - p * 0 ≠ 0)
    (hne2 : 1 - q * 0 ≠ 0) (eks : ks = 2 * p + 3 * q) (ebp : bp = p / ks) (ebq : bq = q / ks)
    (eT2 : T2 = 2 * bp ^ 2 + 3 * bq ^ 2) :
    deriv (fun u ↦ p / (1 - p * u) / (2 * p / (1 - p * u) + 3 * q / (1 - q * u))) 0 = ks * bp * (bp - T2) := by
  subst eT2 ebq ebp eks
  have hder : HasDerivAt (fun u ↦ p / (1 - p * u) / (2 * p / (1 - p * u) + 3 * q / (1 - q * u))) _ 0 :=
    ((hasDerivAt_const _ p).fun_div (((hasDerivAt_id' _).const_mul p).const_sub 1) (by positivity)).fun_div (((hasDerivAt_const _ (2 * p)).fun_div (((hasDerivAt_id' _).const_mul p).const_sub 1) (by positivity)).fun_add ((hasDerivAt_const _ (3 * q)).fun_div (((hasDerivAt_id' _).const_mul q).const_sub 1) (by positivity))) (by positivity)
  rw [hder.deriv]
  grind

/-- T3 − T2² equals the variance of the five bare shares about their weighted mean T2, with the bare shares themselves as weights. -/
theorem cube_sum_minus_squared_square_sum_eq_share_variance (p q ks bp bq T2 T3 : ℝ) (hp : 0 < p) (hq : 0 < q) (eks : ks = 2 * p + 3 * q)
    (ebp : bp = p / ks) (ebq : bq = q / ks) (eT2 : T2 = 2 * bp ^ 2 + 3 * bq ^ 2)
    (eT3 : T3 = 2 * bp ^ 3 + 3 * bq ^ 3) :
    T3 - T2 ^ 2 = 2 * bp * (bp - T2) ^ 2 + 3 * bq * (bq - T2) ^ 2 := by
  subst eT3 eT2 ebq ebp eks
  field_simp
  ring

end OrbitalSharesAndTheDependenceOf
